import Mathlib

/-!
# Gradient correction to the exchange energy of a Thomas–Fermi atom: algebraic steps

Consider a neutral Thomas–Fermi atom in Hartree units. Zs is the nuclear charge, r the radius, bs the Thomas–Fermi screening length, x = r/bs, and U the value of the screening function φ(x), which follows Sommerfeld's asymptote 144/x³ at large x. The local Fermi wavenumber k obeys k² = 2·Zs·U/r, and Dirac's exchange energy per volume is eₓ = −k⁴/(4π³).

A generalized gradient approximation multiplies eₓ by 1 + g(s²), where s = |∇n|/(2kn) is the reduced gradient of the electron density n. Here s² = es·w, with es = 9/(32·Zs·bs), w = h²/(xφ) and h = 1 − x·(dφ/dx)/φ. An unscreened nucleus has φ = 1, so s² = es/x. The Perdew–Burke–Ernzerhof form is g(y) = ms·y/(1 + ms·y/ks), with gradient coefficient ms and upper bound ks. All variables in the theorems are positive.
-/

open Real

namespace GradientCorrectionToTheExchangeEnergy

/-- With k² = 2·Zs·U/r, the Dirac exchange energy per unit radius, 4πr²·eₓ, equals −4·Zs²·U²/π². -/
theorem dirac_exchange_energy_per_unit_radius (r Zs U : ℝ) (hr : 0 < r) (hZs : 0 < Zs) (hU : 0 < U) :
    4 * π * r ^ 2 * ((-(2 * Zs * U / r) ^ 2) / (4 * π ^ 3)) = (-4) * Zs ^ 2 * U ^ 2 / π ^ 2 := by
  field_simp
  ring

/-- For φ = 144/x³, the scaled squared reduced gradient w = (1 − x·(dφ/dx)/φ)²/(xφ) equals x²/9. -/
theorem scaled_squared_reduced_gradient_on_sommerfeld_asymptote (x : ℝ) (hx : 0 < x) :
    (1 - x * deriv (fun x ↦ 144 / x ^ 3) x / (144 / x ^ 3)) ^ 2 / (x * 144 / x ^ 3) = x ^ 2 / 9 := by
  have hder : HasDerivAt (fun x ↦ 144 / x ^ 3) _ x :=
    (hasDerivAt_const _ 144).fun_div ((hasDerivAt_id' _).fun_pow 3) (by positivity)
  rw [hder.deriv]
  field_simp
  ring

/-- The prefactor 4·Zs²·bs/π² of the exchange integral over x, multiplied by es = 9/(32·Zs·bs), equals 9·Zs/(8π²). -/
theorem gradient_correction_prefactor_linear_in_nuclear_charge (Zs bs : ℝ) (hZs : 0 < Zs) (hbs : 0 < bs) :
    4 * Zs ^ 2 * bs / π ^ 2 * 9 / (32 * Zs * bs) = 9 * Zs / (8 * π ^ 2) := by
  field_simp
  ring

/-- For the Perdew–Burke–Ernzerhof form at the unscreened value s² = es/x, the quotient g(es/x)/es equals ms/(x + ms·es/ks). -/
theorem pbe_integrand_for_unscreened_nucleus (x ms ks es : ℝ) (hx : 0 < x) (hms : 0 < ms) (hks : 0 < ks) (hes : 0 < es) :
    ms * (es / x) / (1 + ms * (es / x) / ks) / es = ms / (x + ms * es / ks) := by
  field_simp

end GradientCorrectionToTheExchangeEnergy
